import Mathlib

/-!
# Divergence of a current density in a conical via

A metal via has the shape of a truncated cone and carries a steady current between its narrow and wide ends. b1 is the radius of the narrow rim, and d is the slope of the side wall, i.e. the tangent of the angle between axis and wall. x is the axial distance from the plane of the narrow rim, and y is the distance from the axis. The cone thus has the radius b1 + d·x at x. All four quantities are positive.

Current densities are divided by the total current. The axial component is taken as uniform over each flat cross-section, 1/(π(b1 + d·x)²). The sideways component, pointing away from the axis, is y·d/(π(b1 + d·x)³).
-/

open Real

namespace DivergenceOfACurrentDensityIn

/-- The derivative of the axial current density with respect to the axial distance x is −2d/(π(b1 + d·x)³). -/
theorem deriv_axial_current_density (b1 d x : ℝ) (hb1 : 0 < b1) (hd : 0 < d) (hx : 0 < x) :
    deriv (fun x ↦ 1 / (π * (b1 + d * x) ^ 2)) x = (-2) * d / (π * (b1 + d * x) ^ 3) := by
  have hder : HasDerivAt (fun x ↦ 1 / (π * (b1 + d * x) ^ 2)) _ x :=
    (hasDerivAt_const _ 1).fun_div (((((hasDerivAt_id' _).const_mul d).const_add b1).fun_pow 2).const_mul π) (by positivity)
  rw [hder.deriv]
  field_simp
  ring

/-- The current density with the given axial and sideways components has zero divergence, written in cylindrical coordinates. -/
theorem divergence_axial_add_sideways_eq_zero (b1 d x y : ℝ) (hb1 : 0 < b1) (hd : 0 < d) (hx : 0 < x) (hy : 0 < y) :
    deriv (fun x ↦ 1 / (π * (b1 + d * x) ^ 2)) x + deriv (fun y ↦ y * y * d / (π * (b1 + d * x) ^ 3)) y / y = 0 := by
  have hder1 : HasDerivAt (fun x ↦ 1 / (π * (b1 + d * x) ^ 2)) _ x :=
    (hasDerivAt_const _ 1).fun_div (((((hasDerivAt_id' _).const_mul d).const_add b1).fun_pow 2).const_mul π) (by positivity)
  have hder2 : HasDerivAt (fun y ↦ y * y * d / (π * (b1 + d * x) ^ 3)) _ y :=
    (((hasDerivAt_id' _).fun_mul (hasDerivAt_id' _)).mul_const d).div_const (π * (b1 + d * x) ^ 3)
  rw [hder1.deriv, hder2.deriv]
  field_simp
  ring

end DivergenceOfACurrentDensityIn
